import Mathlib

/-!
# Algebraic steps for the 1s and 2s Breit factors in the hyperfine splitting of a hydrogen-like ion

A Dirac electron is bound to a point nucleus with charge number Z and a point magnetic dipole, treated to first order. The Breit factor is the Dirac hyperfine splitting divided by the nonrelativistic Fermi splitting; B1 is its 1s value, valid for gam > 1/2. Here z = Zα (α: fine-structure constant), gam = √(1−z²), and both Nn and ns denote N = √(2(1+gam)).

For 2s, en2 is the energy, including rest energy, in units of mc², and k2 is the decay constant in x = r·mc/ħ. With ρ = 2·k2·x, the unnormalised upper and lower radial functions times x are P = ρ^gam·exp(−ρ/2)·(u−ρ) and Q = tt·ρ^gam·exp(−ρ/2)·(v−ρ), where u = N(N−1) and v = (N+2)(N−1). The ratio Q/P tends to qq at the origin and to tt at infinity. The splitting is proportional to (∫PQ/x² dx)/(∫(P²+Q²) dx).
-/

open Real

namespace AlgebraicStepsForTheSAnd

/-- For the 2s constants en2 = N/2, k2 = z/N, qq = z/(1+gam) and tt = 2z/(N(N+2)), the difference tt − qq of the limiting ratios of lower to upper component, multiplied by 1 + en2, equals −2·k2/N. -/
theorem component_ratio_difference_2s (z gam Nn en2 k2 qq tt : ℝ) (hz : 0 < z) (hne : Nn ≠ 0) (hne1 : 1 + gam ≠ 0)
    (hne2 : Nn * (Nn + 2) ≠ 0) (egam : gam = √(1 - z ^ 2)) (eNn : Nn = √(2 * (1 + gam)))
    (een2 : en2 = Nn / 2) (ek2 : k2 = z / Nn) (eqq : qq = z / (1 + gam))
    (ett : tt = 2 * z / (Nn * (Nn + 2))) :
    (1 + en2) * (tt - qq) = (-2) * k2 / Nn := by
  subst ett eqq ek2 een2 eNn egam
  grind

/-- The polynomial factor (u−s)² + s in the normalisation integral of the upper 2s component, with s = 2·gam + 1 = N² − 1, equals 2N(N−1). -/
theorem upper_component_norm_bracket_2s (ns : ℝ) (hns : 0 < ns) :
    (ns * (ns - 1) - (ns ^ 2 - 1)) ^ 2 + ns ^ 2 - 1 = 2 * ns * (ns - 1) := by
  ring

/-- The polynomial factor (v−s)² + s in the normalisation integral of the lower 2s component, with s = 2·gam + 1 = N² − 1, equals 2N(N−1). -/
theorem lower_component_norm_bracket_2s (ns : ℝ) (hns : 0 < ns) :
    ((ns + 2) * (ns - 1) - (ns ^ 2 - 1)) ^ 2 + ns ^ 2 - 1 = 2 * ns * (ns - 1) := by
  ring

/-- The expression 1/(gam·(2·gam−1)) for the 1s Breit factor equals (2·gam+1)/(gam·(3−4z²)), provided both denominators are nonzero. -/
theorem breit_factor_1s_alternative_form (z gam B1 : ℝ) (hz : 0 < z) (hne : gam * (2 * gam - 1) ≠ 0)
    (hne1 : gam * (3 - 4 * z ^ 2) ≠ 0) (egam : gam = √(1 - z ^ 2))
    (eB1 : B1 = 1 / (gam * (2 * gam - 1))) :
    B1 = (2 * gam + 1) / (gam * (3 - 4 * z ^ 2)) := by
  subst eB1 egam
  grind

end AlgebraicStepsForTheSAnd
